import Mathlib

/-!
# Error of the steady-state approximation for SF₅ in the sequence SF₆ → SF₅ → SF₄

SF₆ (A) loses one fluorine atom to give the radical SF₅ (B), which loses another to give SF₄. Both steps are irreversible and first order, with no other reactions, at constant temperature and volume. Initially no SF₅ is present.

In the theorems, t is time, a = k₁ and b = k₂ are the rate constants of the first and second steps, and d = k₂ − k₁ > 0 is their difference. The initial SF₆ concentration is c0. The concentrations at time t are taken as the closed forms As = [A] = c0·exp(−a·t) and Bs = [B] = (a·As/d)·(1 − exp(−d·t)). The ratio rs = k₁/k₂ gives the steady-state estimate Bss = rs·As of the SF₅ concentration. Its relative error is errs = 1 − Bss/Bs, positive when the estimate is too low.
-/

open Real

namespace ErrorOfTheSteadyStateApproximation

/-- For t > 0, the closed form for the SF₅ concentration satisfies the rate equation d[B]/dt = k₁[A] − k₂[B]. -/
theorem sf5_concentration_satisfies_rate_equation (a d t c0 As Bs b : ℝ) (ha : 0 < a) (hd : 0 < d) (ht : 0 < t) (hc0 : 0 < c0)
    (eAs : As = c0 * exp ((-a) * t)) (eBs : Bs = a * As / d * (1 - exp ((-d) * t)))
    (eb : b = a + d) :
    deriv (fun t ↦ a * (c0 * exp ((-a) * t)) / d * (1 - exp ((-d) * t))) t = a * As - b * Bs := by
  subst eb eBs eAs
  have hder : HasDerivAt (fun t ↦ a * (c0 * exp ((-a) * t)) / d * (1 - exp ((-d) * t))) _ t :=
    (((((hasDerivAt_id' _).const_mul (-a)).exp.const_mul c0).const_mul a).div_const d).fun_mul (((hasDerivAt_id' _).const_mul (-d)).exp.const_sub 1)
  rw [hder.deriv]
  field_simp
  ring

/-- The closed form for the SF₅ concentration is zero at t = 0. -/
theorem sf5_concentration_initially_zero (a d c0 : ℝ) (ha : 0 < a) (hd : 0 < d) (hc0 : 0 < c0) :
    a * (c0 * exp ((-a) * 0)) / d * (1 - exp ((-d) * 0)) = 0 := by
  norm_num

/-- For t > 0, the relative error of the steady-state estimate equals −(d[B]/dt)/(k₂[B]), minus the rate of change of the SF₅ concentration divided by its loss rate. -/
theorem relative_error_eq_neg_derivative_over_loss_rate (a d t c0 As Bs b rs Bss errs : ℝ) (ha : 0 < a) (hd : 0 < d) (ht : 0 < t) (hc0 : 0 < c0)
    (hne : Bs ≠ 0) (hne1 : b * Bs ≠ 0) (eAs : As = c0 * exp ((-a) * t))
    (eBs : Bs = a * As / d * (1 - exp ((-d) * t))) (eb : b = a + d) (ers : rs = a / b)
    (eBss : Bss = rs * As) (eerrs : errs = 1 - Bss / Bs) :
    errs = (-deriv (fun t ↦ a * (c0 * exp ((-a) * t)) / d * (1 - exp ((-d) * t))) t) / (b * Bs) := by
  subst eerrs eBss ers eb eBs eAs
  have hder : HasDerivAt (fun t ↦ a * (c0 * exp ((-a) * t)) / d * (1 - exp ((-d) * t))) _ t :=
    (((((hasDerivAt_id' _).const_mul (-a)).exp.const_mul c0).const_mul a).div_const d).fun_mul (((hasDerivAt_id' _).const_mul (-d)).exp.const_sub 1)
  rw [hder.deriv]
  grind

/-- With the same rate constants, a tenfold smaller initial SF₆ concentration gives the same relative error of the steady-state estimate at any time t > 0. -/
theorem relative_error_unchanged_by_tenfold_dilution (a d t c0 As Bs b rs Bss errs : ℝ) (ha : 0 < a) (hd : 0 < d) (ht : 0 < t) (hc0 : 0 < c0)
    (hne : Bs ≠ 0) (hne1 : a * (c0 / 10 * exp ((-a) * t)) / d * (1 - exp ((-d) * t)) ≠ 0)
    (eAs : As = c0 * exp ((-a) * t)) (eBs : Bs = a * As / d * (1 - exp ((-d) * t)))
    (eb : b = a + d) (ers : rs = a / b) (eBss : Bss = rs * As) (eerrs : errs = 1 - Bss / Bs) :
    1 - a / (a + d) * (c0 / 10 * exp ((-a) * t)) / (a * (c0 / 10 * exp ((-a) * t)) / d * (1 - exp ((-d) * t))) = errs := by
  subst eerrs eBss ers eb eBs eAs
  field_simp

/-- For t > 0, the relative error of the steady-state estimate equals 1 − (1 − k₁/k₂)/(1 − exp(−(k₂ − k₁)t)). -/
theorem relative_error_closed_form (a d t c0 As Bs b rs Bss errs : ℝ) (ha : 0 < a) (hd : 0 < d) (ht : 0 < t) (hc0 : 0 < c0)
    (hne : Bs ≠ 0) (hne1 : 1 - exp ((-d) * t) ≠ 0) (eAs : As = c0 * exp ((-a) * t))
    (eBs : Bs = a * As / d * (1 - exp ((-d) * t))) (eb : b = a + d) (ers : rs = a / b)
    (eBss : Bss = rs * As) (eerrs : errs = 1 - Bss / Bs) :
    errs = 1 - (1 - rs) / (1 - exp ((-d) * t)) := by
  subst eerrs eBss ers eb eBs eAs
  field_simp
  ring

end ErrorOfTheSteadyStateApproximation
